import Mathlib

/-!
# Surface phonons of two polar crystals across a vacuum gap

Two identical polar half-spaces face each other across a vacuum gap D. Fields are electrostatic, and the local, isotropic, lossless permittivity is ε(ω) = ε∞(ωL² − ω²)/(ωT² − ω²), with static value ε₀ = ε∞ωL²/ωT². The surface response is Δ = (ε − 1)/(ε + 1). Set a = (ε₀ − 1)/(ε₀ + 1) and b = (ε∞ − 1)/(ε∞ + 1). A single surface has its mode at ωs² = (ε∞ωL² + ωT²)/(ε∞ + 1). At in-plane wave number k, the coupled modes obey 1 − Δ²exp(−2kD) = 0, giving ω±² = ωs²(1 ∓ a·exp(−kD))/(1 ∓ b·exp(−kD)).

In the first theorem, ep is ε∞, wL and wT are the longitudinal and transverse optical phonon frequencies ωL and ωT, and y is ξ, where ω = iξ. In the second, y is ξ/ωs, u is exp(−kD), da is a and db is b.
-/

open Real

namespace SurfacePhononsOfTwoPolarCrystals

/-- At imaginary frequency iξ, the surface response (ε − 1)/(ε + 1) equals the constant b plus a single oscillator term (a − b)ωs²/(ωs² + ξ²). -/
theorem surface_response_at_imaginary_frequency (y ep wL wT : ℝ) (hy : 0 < y) (hep : 0 < ep) (hwL : 0 < wL) (hwT : 0 < wT) :
    (ep * (wL ^ 2 + y ^ 2) / (wT ^ 2 + y ^ 2) - 1) / (ep * (wL ^ 2 + y ^ 2) / (wT ^ 2 + y ^ 2) + 1) = (ep - 1) / (ep + 1) + ((ep * wL ^ 2 - wT ^ 2) / (ep * wL ^ 2 + wT ^ 2) - (ep - 1) / (ep + 1)) * ((ep * wL ^ 2 + wT ^ 2) / (ep + 1)) / ((ep * wL ^ 2 + wT ^ 2) / (ep + 1) + y ^ 2) := by
  field_simp
  ring

/-- With Δ(iξ) = b + (a − b)/(1 + ξ²/ωs²), the mode function 1 − Δ(iξ)²exp(−2kD) divided by the nonzero frozen-lattice factor 1 − b²exp(−2kD) equals the product of (ξ² + ω±²)/(ξ² + ωs²) over the two branches. -/
theorem mode_function_ratio_factors_over_two_branches (y u da db : ℝ) (hy : 0 < y) (hu : 0 < u) (hda : 0 < da) (hdb : 0 < db)
    (hne : 1 - db ^ 2 * u ^ 2 ≠ 0) (hne1 : 1 - db * u ≠ 0) :
    (1 - (db + (da - db) / (1 + y ^ 2)) ^ 2 * u ^ 2) / (1 - db ^ 2 * u ^ 2) = (y ^ 2 + (1 - da * u) / (1 - db * u)) * (y ^ 2 + (1 + da * u) / (1 + db * u)) / (1 + y ^ 2) ^ 2 := by
  field_simp
  ring

end SurfacePhononsOfTwoPolarCrystals
